import Mathlib

/-!
# Reflectance of a growing film: opaque limit and buried reflections

Light falls at normal incidence from vacuum on a film growing on a layered stack. All layers are linear, isotropic, nonmagnetic and laterally uniform. The film has the complex refractive index m + i·k1, with real part m and extinction coefficient k1; where k1 does not appear, the film is lossless. The vacuum–film interface alone has the amplitude reflectance (1 − m)/(1 + m) in the lossless case, and bq is the magnitude of this reflectance for m > 1. Just below the film surface, u is the ratio of the upward to the downward electric field. Its magnitude is q, and dl = 1 − |u|² is the reflectance deficit of the buried stack as seen from inside the film. The intensity reflectance R is the squared magnitude of the total amplitude reflectance.
-/

open Real

namespace ReflectanceOfAGrowingFilmOpaque

/-- The intensity reflectance of an opaque absorbing film, ((m − 1)² + k1²)/((m + 1)² + k1²), equals 1 − 4m/((m + 1)² + k1²). -/
theorem opaque_film_reflectance_eq_one_sub (m k1 : ℝ) (hm : 0 < m) (hk1 : 0 < k1) :
    ((m - 1) ^ 2 + k1 ^ 2) / ((m + 1) ^ 2 + k1 ^ 2) = 1 - 4 * m / ((m + 1) ^ 2 + k1 ^ 2) := by
  field_simp
  ring

/-- The difference between the highest and lowest intensity reflectance over a fringe, as a function of the strength q of the buried reflection, has the slope 4·bq·(1 − bq²) at q = 0. -/
theorem fringe_swing_slope_at_zero_buried_reflection (bq : ℝ) (hbq : 0 < bq) (hne : 1 + bq * 0 ≠ 0) (hne1 : 1 - bq * 0 ≠ 0) :
    deriv (fun q ↦ ((bq + q) / (1 + bq * q)) ^ 2 - ((bq - q) / (1 - bq * q)) ^ 2) 0 = 4 * bq * (1 - bq ^ 2) := by
  have hder : HasDerivAt (fun q ↦ ((bq + q) / (1 + bq * q)) ^ 2 - ((bq - q) / (1 - bq * q)) ^ 2) _ 0 :=
    ((((hasDerivAt_id' _).const_add bq).fun_div (((hasDerivAt_id' _).const_mul bq).const_add 1) (by positivity)).fun_pow 2).fun_sub ((((hasDerivAt_id' _).const_sub bq).fun_div (((hasDerivAt_id' _).const_mul bq).const_sub 1) (by positivity)).fun_pow 2)
  rw [hder.deriv]
  ring

/-- When the field ratio u is real and positive, u = √(1 − dl), the derivative of the reflectance deficit 1 − R with respect to dl at dl = 0 is the film index m. -/
theorem reflectance_deficit_slope_for_positive_field_ratio (m : ℝ) (hm : 0 < m) (hne : 1 + (1 - m) / (1 + m) * √(1 - 0) ≠ 0) :
    deriv (fun dl ↦ 1 - (((1 - m) / (1 + m) + √(1 - dl)) / (1 + (1 - m) / (1 + m) * √(1 - dl))) ^ 2) 0 = m := by
  have hder : HasDerivAt (fun dl ↦ 1 - (((1 - m) / (1 + m) + √(1 - dl)) / (1 + (1 - m) / (1 + m) * √(1 - dl))) ^ 2) _ 0 :=
    ((((((hasDerivAt_id' _).const_sub 1).sqrt (by positivity)).const_add ((1 - m) / (1 + m))).fun_div (((((hasDerivAt_id' _).const_sub 1).sqrt (by positivity)).const_mul ((1 - m) / (1 + m))).const_add 1) (by positivity)).fun_pow 2).const_sub 1
  rw [hder.deriv]
  field_simp
  ring

/-- When the field ratio u is real and negative, u = −√(1 − dl), the derivative of the reflectance deficit 1 − R with respect to dl at dl = 0 is 1/m. -/
theorem reflectance_deficit_slope_for_negative_field_ratio (m : ℝ) (hm : 0 < m) (hne : 1 - (1 - m) / (1 + m) * √(1 - 0) ≠ 0) :
    deriv (fun dl ↦ 1 - (((1 - m) / (1 + m) - √(1 - dl)) / (1 - (1 - m) / (1 + m) * √(1 - dl))) ^ 2) 0 = 1 / m := by
  have hder : HasDerivAt (fun dl ↦ 1 - (((1 - m) / (1 + m) - √(1 - dl)) / (1 - (1 - m) / (1 + m) * √(1 - dl))) ^ 2) _ 0 :=
    ((((((hasDerivAt_id' _).const_sub 1).sqrt (by positivity)).const_sub ((1 - m) / (1 + m))).fun_div (((((hasDerivAt_id' _).const_sub 1).sqrt (by positivity)).const_mul ((1 - m) / (1 + m))).const_sub 1) (by positivity)).fun_pow 2).const_sub 1
  rw [hder.deriv]
  grind

end ReflectanceOfAGrowingFilmOpaque
